import Mathlib

/-!
# Transparency of a two-subband quantum well: occupation identities

A quantum well has one parabolic electron subband and one parabolic hole subband, with noninteracting carriers of equal sheet density at temperature T. Interband transitions conserve in-plane wave vector and are unbroadened. Occupations are f = 1/(1 + exp[(ε − μ)/k_BT]), with kinetic energy ε and quasi-Fermi level μ measured from the band edge into the subband. Net stimulated emission is proportional to f_e + f_h − 1 and vanishes at transparency.

In units of k_BT, ee and eh are the electron and hole kinetic energies, ue and uh their quasi-Fermi levels; x = ε/k_BT and eta = μ/k_BT for either subband. Further, ze = exp(ue) and zh = exp(uh). Finally, y = exp(−n_tr/N_v), where n_tr is the band-edge transparency density and N_v = m_v·k_BT/(πħ²). For hole-to-electron mass ratio r = m_v/m_c, edge transparency requires y^r + y = 1.
-/

open Real

namespace TransparencyOfATwoSubbandQuantum

/-- For Fermi–Dirac electron and hole occupations f_e and f_h, the net emission factor f_e + f_h − 1 equals f_e·f_h·[1 − exp(ee + eh − ue − uh)]. -/
theorem net_emission_factor_product_form (ee eh ue uh : ℝ) :
    1 / (1 + exp (ee - ue)) + 1 / (1 + exp (eh - uh)) - 1 = (1 - exp (ee + eh - ue - uh)) / ((1 + exp (ee - ue)) * (1 + exp (eh - uh))) := by
  simp only [Real.exp_add, Real.exp_sub, Real.exp_neg]
  field_simp
  ring

/-- For positive ze and zh, the sum of the band-edge occupations ze/(1 + ze) and zh/(1 + zh), minus 1, equals (ze·zh − 1)/(1 + ze + zh + ze·zh). -/
theorem edge_emission_factor_as_single_fraction (ze zh : ℝ) (hze : 0 < ze) (hzh : 0 < zh) :
    (ze * zh - 1) / (1 + ze + zh + ze * zh) = ze / (1 + ze) + zh / (1 + zh) - 1 := by
  field_simp
  ring

/-- At positive reduced kinetic energy x, the derivative of −ln[1 + exp(eta − x)] with respect to x is the Fermi–Dirac occupation 1/[1 + exp(x − eta)]. -/
theorem fermi_occupation_antiderivative (x eta : ℝ) (hx : 0 < x) :
    deriv (fun x ↦ -log (1 + exp (eta - x))) x = 1 / (1 + exp (x - eta)) := by
  have hder : HasDerivAt (fun x ↦ -log (1 + exp (eta - x))) _ x :=
    ((((hasDerivAt_id' _).const_sub eta).exp.const_add 1).log (by positivity)).fun_neg
  rw [hder.deriv]
  simp only [Real.exp_add, Real.exp_sub, Real.exp_neg]
  field_simp
  ring

/-- For positive y, the polynomial y⁵ + y − 1 of the transparency condition at mass ratio r = 5 factors as (y² − y + 1)(y³ + y² − 1). -/
theorem transparency_polynomial_factors_at_mass_ratio_five (y : ℝ) (hy : 0 < y) :
    (y ^ 2 - y + 1) * (y ^ 3 + y ^ 2 - 1) = y ^ 5 + y - 1 := by
  ring

end TransparencyOfATwoSubbandQuantum
